import Mathlib

/-!
# Grain-boundary barrier in an n-type polysilicon channel

Parallel plane grain boundaries, a distance gg apart, divide a uniformly doped n-type polysilicon channel. All donors are ionised, and n is their number per volume. Each boundary carries Qs electron traps per area, which are neutral when empty and have charge −q when filled; q is the elementary charge and ep the absolute permittivity. The filled traps take their electrons from a sharp-edged depleted layer around the boundary. The barrier is the electron's potential energy at the boundary minus that midway between two boundaries. It is taken to be q²/(8·ep·n) times the square of the number of filled traps per area. The grains supply gg·n electrons per boundary area, so at n = Qs/gg they supply exactly one electron per trap.
-/

open Real

namespace GrainBoundaryBarrierInAnN

/-- With gg·n filled traps per area, which means full depletion of the grains, the barrier formula becomes q²·gg²·n/(8·ep). -/
theorem barrier_of_fully_depleted_grain (q ep n gg : ℝ) (hq : 0 < q) (hep : 0 < ep) (hn : 0 < n) (hgg : 0 < gg) :
    q ^ 2 * (gg * n) ^ 2 / (8 * ep * n) = q ^ 2 * gg ^ 2 * n / (8 * ep) := by
  field_simp

/-- The barrier formula for completely filled traps, q²·Qs²/(8·ep·n), has the derivative −q²·gg²/(8·ep) with respect to the donor density n at n = Qs/gg. -/
theorem barrier_slope_with_all_traps_filled (q ep gg Qs : ℝ) (hq : 0 < q) (hep : 0 < ep) (hgg : 0 < gg) (hQs : 0 < Qs) :
    deriv (fun n ↦ q ^ 2 * Qs ^ 2 / (8 * ep * n)) (Qs / gg) = (-q ^ 2) * gg ^ 2 / (8 * ep) := by
  have hder : HasDerivAt (fun n ↦ q ^ 2 * Qs ^ 2 / (8 * ep * n)) _ (Qs / gg) :=
    (hasDerivAt_const _ (q ^ 2 * Qs ^ 2)).fun_div ((hasDerivAt_id' _).const_mul (8 * ep)) (by positivity)
  rw [hder.deriv]
  field_simp
  ring

end GrainBoundaryBarrierInAnN
